import Mathlib

/-!
# Heat flux and ambipolar current in a semiconductor

Electrons and holes carry current in a semiconductor without a magnetic field. Vectors enter by their components along x.

For the heat flux, the flux laws are linear and Onsager-symmetric. Te is the temperature T; sgn, sgp are the electron and hole conductivities, an, ap the thermoelectric powers, and jn1, jp1 the electric current densities. gdn, gdp, gdT are the x-derivatives of the electron and hole quasi-Fermi potentials and of T. Lqq is the coefficient of d(1/T)/dx in the heat flux, and kap1 the thermal conductivity at zero electron and hole currents.

For the drift-diffusion currents Jna (electrons) and Jpa (holes), T is uniform, the carriers are nondegenerate and both densities equal n1. dn1 is dn1/dx, m1 and m2 are the electron and hole mobilities, Ef is the electric field, q1 the elementary charge and kT1 Boltzmann's constant times T.
-/

open Real

namespace HeatFluxAndAmbipolarCurrentIn

/-- The heat flux of the Onsager-symmetric flux law equals the Peltier heat carried by the electron and hole currents plus the conduction term, which is minus the thermal conductivity times the temperature gradient. -/
theorem heat_flux_eq_peltier_add_conduction (Te sgn sgp Lqq an ap gdn gdp gdT jn1 jp1 kap1 : ℝ) (hTe : 0 < Te) (hsgn : 0 < sgn)
    (hsgp : 0 < sgp) (hLqq : 0 < Lqq) (ejn1 : jn1 = (-sgn) * (gdn + an * gdT))
    (ejp1 : jp1 = (-sgp) * (gdp + ap * gdT))
    (ekap1 : kap1 = Lqq / Te ^ 2 - Te * (sgn * an ^ 2 + sgp * ap ^ 2)) :
    (-Te) * sgn * an * gdn - Te * sgp * ap * gdp - Lqq * gdT / Te ^ 2 = Te * an * jn1 + Te * ap * jp1 - kap1 * gdT := by
  subst ekap1 ejp1 ejn1
  ring

/-- For equal electron and hole densities, the electron current is the total current times the electrons' share of the summed mobilities, plus a diffusion term with the ambipolar diffusion coefficient. -/
theorem electron_current_eq_mobility_share_add_ambipolar_diffusion (kT1 q1 n1 m1 m2 Ef dn1 Jna Jpa : ℝ) (hkT1 : 0 < kT1) (hq1 : 0 < q1) (hn1 : 0 < n1)
    (hm1 : 0 < m1) (hm2 : 0 < m2) (eJna : Jna = q1 * m1 * n1 * Ef + kT1 * m1 * dn1)
    (eJpa : Jpa = q1 * m2 * n1 * Ef - kT1 * m2 * dn1) :
    Jna = m1 / (m1 + m2) * (Jna + Jpa) + q1 * (2 * (kT1 / q1) * m1 * m2 / (m1 + m2)) * dn1 := by
  subst eJpa eJna
  field_simp
  ring

end HeatFluxAndAmbipolarCurrentIn
